import Mathlib

/-!
# Impurity drift and effective volatility in an evaporating bubbler liquid

A liquid evaporates into a carrier gas. An impurity has constant relative volatility a and, with perfect mixing, liquid mole fraction x and vapour fraction (carrier excluded) ax/(1 + (a − 1)x). The impurity balance gives dx/ds as the liquid fraction minus the vapour fraction, where s = −ln(fraction of liquid remaining).

For finite mixing, a dilute impurity with diffusivity D crosses a quasi-steady film of thickness δ beneath a surface receding at speed v. The Péclet number is q = vδ/D, and w stands for exp(−q). The coordinate z is distance divided by δ, from the bulk (z = 0) to the surface (z = 1). The bulk and surface mole fractions are xb and xs, and prof is the mole fraction at z. The effective volatility, vapour fraction divided by xb, is a/(a − (a − 1)exp(−q)).
-/

open Real

namespace ImpurityDriftAndEffectiveVolatilityIn

/-- The impurity's liquid fraction x minus its vapour fraction ax/(1 + (a − 1)x) equals −(a − 1)x(1 − x)/(1 + (a − 1)x). -/
theorem liquid_minus_vapour_fraction (a x : ℝ) (ha : 0 < a) (hx : 0 < x) (hne : 1 + (a - 1) * x ≠ 0) :
    x - a * x / (1 + (a - 1) * x) = (-(a - 1)) * x * (1 - x) / (1 + (a - 1) * x) := by
  grind

/-- For the film profile prof = a·xs + (xb − a·xs)exp(qz), with xs = xb/(a − (a − 1)exp(−q)), the advective plus diffusive flux in scaled form, prof − (1/q)·d(prof)/dz, equals a·xs at any z > 0. -/
theorem film_profile_has_constant_flux (a z q xb xs prof : ℝ) (ha : 0 < a) (hz : 0 < z) (hq : 0 < q) (hxb : 0 < xb)
    (hne : a - (a - 1) * exp (-q) ≠ 0) (exs : xs = xb / (a - (a - 1) * exp (-q)))
    (eprof : prof = a * xs + (xb - a * xs) * exp (q * z)) :
    prof - deriv (fun z ↦ a * (xb / (a - (a - 1) * exp (-q))) + (xb - a * (xb / (a - (a - 1) * exp (-q)))) * exp (q * z)) z / q = a * xs := by
  subst eprof exs
  have hder : HasDerivAt (fun z ↦ a * (xb / (a - (a - 1) * exp (-q))) + (xb - a * (xb / (a - (a - 1) * exp (-q)))) * exp (q * z)) _ z :=
    (((hasDerivAt_id' _).const_mul q).exp.const_mul (xb - a * (xb / (a - (a - 1) * exp (-q))))).const_add (a * (xb / (a - (a - 1) * exp (-q))))
  rw [hder.deriv]
  field_simp
  ring

/-- At the bulk side of the film, z = 0, the film profile takes the bulk value xb. -/
theorem film_profile_equals_bulk_fraction_at_zero (a q xb : ℝ) (ha : 0 < a) (hq : 0 < q) (hxb : 0 < xb) (hne : a - (a - 1) * exp (-q) ≠ 0) :
    a * (xb / (a - (a - 1) * exp (-q))) + (xb - a * (xb / (a - (a - 1) * exp (-q)))) * exp (q * 0) = xb := by
  norm_num

/-- The derivative of the effective volatility with respect to the Péclet number q is −a(a − 1) at q = 0. -/
theorem effective_volatility_slope_at_zero_peclet (a : ℝ) (ha : 0 < a) (hne : a - (a - 1) * exp (-0) ≠ 0) :
    deriv (fun q ↦ a / (a - (a - 1) * exp (-q))) 0 = (-a) * (a - 1) := by
  have hder : HasDerivAt (fun q ↦ a / (a - (a - 1) * exp (-q))) _ 0 :=
    (hasDerivAt_const _ a).fun_div (((hasDerivAt_id' _).fun_neg.exp.const_mul (a - 1)).const_sub a) (by positivity)
  rw [hder.deriv]
  norm_num

/-- Written as a/(a − (a − 1)w), the effective volatility has derivative (a − 1)/a with respect to w at w = 0, the value corresponding to infinite Péclet number. -/
theorem effective_volatility_slope_in_exp_neg_peclet_at_zero (a : ℝ) (ha : 0 < a) (hne : a - (a - 1) * 0 ≠ 0) :
    deriv (fun w ↦ a / (a - (a - 1) * w)) 0 = (a - 1) / a := by
  have hder : HasDerivAt (fun w ↦ a / (a - (a - 1) * w)) _ 0 :=
    (hasDerivAt_const _ a).fun_div (((hasDerivAt_id' _).const_mul (a - 1)).const_sub a) (by positivity)
  rw [hder.deriv]
  grind

end ImpurityDriftAndEffectiveVolatilityIn
